import Mathlib

/-!
# Growth of the bare surface fraction in suppressor breakdown on copper

A copper electrode has bare fraction u; suppressor covers the rest. Metal deposits on bare sites alone, with current density j = j₀·exp(bη)·u, where η is the cathodic overpotential and b = α_c·F/(RT). Suppressor adsorbs at rate kC per bare site, with constant concentration C, and deposition removes it at rate κj(1 − u). Thus du/dt = κj₀·exp(bη)·u(1 − u) − kC·u. The threshold η_c satisfies κj₀·exp(bη_c) = kC. The overpotential is ramped as η = η_c + st, and for u ≪ 1 the factor 1 − u is replaced by 1.

In the theorems, kk is kC, y is b(η − η_c), w is the bare fraction as a variable, bb is b, ss is the scan rate s, t is the time since the threshold, uu is the bare fraction at the threshold, and uf is the bare fraction at time t in the linearized model.
-/

open Real

namespace GrowthOfTheBareSurfaceFraction

/-- Above the threshold, the net rate of change of the bare fraction, kk·exp(y)·w·(1 − w) − kk·w, has derivative kk·(exp(y) − 1) with respect to w at the fully covered surface, w = 0. -/
theorem linearized_growth_rate_of_bare_fraction (kk y : ℝ) (hkk : 0 < kk) (hy : 0 < y) :
    deriv (fun w ↦ kk * exp y * w * (1 - w) - kk * w) 0 = kk * (exp y - 1) := by
  have hder : HasDerivAt (fun w ↦ kk * exp y * w * (1 - w) - kk * w) _ 0 :=
    (((hasDerivAt_id' _).const_mul (kk * exp y)).fun_mul ((hasDerivAt_id' _).const_sub 1)).fun_sub ((hasDerivAt_id' _).const_mul kk)
  rw [hder.deriv]
  ring

/-- At any time t > 0 on the ramp, the bare fraction uf = uu·exp(kk·((exp(bb·ss·t) − 1)/(bb·ss) − t)) satisfies the linearized balance: its time derivative equals kk·(exp(bb·ss·t) − 1)·uf. -/
theorem ramp_solution_satisfies_linearized_balance (t kk bb ss uu uf : ℝ) (ht : 0 < t) (hkk : 0 < kk) (hbb : 0 < bb) (hss : 0 < ss)
    (huu : 0 < uu) (euf : uf = uu * exp (kk * ((exp (bb * ss * t) - 1) / (bb * ss) - t))) :
    deriv (fun t ↦ uu * exp (kk * ((exp (bb * ss * t) - 1) / (bb * ss) - t))) t = kk * (exp (bb * ss * t) - 1) * uf := by
  subst euf
  have hder : HasDerivAt (fun t ↦ uu * exp (kk * ((exp (bb * ss * t) - 1) / (bb * ss) - t))) _ t :=
    ((((((hasDerivAt_id' _).const_mul (bb * ss)).exp.sub_const 1).div_const (bb * ss)).fun_sub (hasDerivAt_id' _)).const_mul kk).exp.const_mul uu
  rw [hder.deriv]
  field_simp

end GrowthOfTheBareSurfaceFraction
